import Mathlib

/-!
# Variance of the difference in means under a completely randomised split

M packaged dies are divided at random between two underfill cures: k dies get the new cure and the other M − k the reference cure, with all subsets of size k equally likely. Each die has two fixed responses, one for each cure, which do not depend on the cures of the other dies. The response to the cure received is recorded without error, and the difference in means is the mean recorded response under the new cure minus that under the reference cure.

Over all M dies, and with divisor M − 1, g1 is the variance of the responses to the new cure, g0 the variance of the responses to the reference cure, and gc the covariance of the two responses, here taken as positive. The variance of the individual effects (new-cure response minus reference-cure response) is then g1 + g0 − 2·gc.
-/

open Real

namespace VarianceOfTheDifferenceInMeans

/-- The probability that two different dies both get the new cure, minus the square of the probability that one die gets it, equals −k(M − k)/(M²(M − 1)). This difference is the covariance of the two dies' assignment indicators (1 for the new cure, 0 for the reference cure). -/
theorem assignment_covariance_eq (M k : ℝ) (hM : 0 < M) (hk : 0 < k) (hne : M * (M - 1) ≠ 0) (hne1 : M ^ 2 * (M - 1) ≠ 0) :
    k * (k - 1) / (M * (M - 1)) - k ^ 2 / M ^ 2 = (-k) * (M - k) / (M ^ 2 * (M - 1)) := by
  grind

/-- The variance of the difference in means, written with the covariance of the two responses, equals g1/k + g0/(M − k) minus the variance of the individual effects divided by M. -/
theorem variance_of_difference_eq_neyman_form (M k g1 g0 gc : ℝ) (hM : 0 < M) (hk : 0 < k) (hg1 : 0 < g1) (hg0 : 0 < g0) (hgc : 0 < gc)
    (hne : (M - k) ^ 2 ≠ 0) (hne1 : k * (M - k) ≠ 0) (hne2 : M - k ≠ 0) :
    k * (M - k) / M * (g1 / k ^ 2 + g0 / (M - k) ^ 2 + 2 * gc / (k * (M - k))) = g1 / k + g0 / (M - k) - (g1 + g0 - 2 * gc) / M := by
  field_simp
  ring

end VarianceOfTheDifferenceInMeans
